import Mathlib

/-!
# Larmor pole and Stoner factor in a one-orbital model

Electrons in a one-orbital crystal without spin–orbit coupling sit in a uniform magnetic field B. D = gμ_B·B is the Zeeman energy, pol = n↓ − n↑ the spin polarisation per atom, and K the Stoner parameter, defined by the exchange-correlation energy −K·pol²/4 per atom. The Kohn–Sham spin splitting is then D + K·pol. At energy z = ħω, taken here as real, the uniform transverse Kohn–Sham response is assumed to be chi0 = pol/(D + K·pol − z). The Dyson equation gives the interacting response as chi0/(1 − kernel·chi0). The consistent kernel is K; an altered kernel (1 + k)·K has relative error k. With r the constant density of states at the Fermi level per atom and spin, the Stoner factor is F = 1/(1 − K·r). D, pol, z, K, k and r are positive, and all denominators are assumed nonzero.
-/

open Real

namespace LarmorPoleAndStonerFactorIn

/-- With the same K in the kernel and in the Kohn–Sham splitting, the interacting response equals pol/(D − z), which has its pole at the bare Zeeman energy D with weight pol. -/
theorem consistent_kernel_gives_larmor_pole (D pol z K chi0 : ℝ) (hD : 0 < D) (hpol : 0 < pol) (hz : 0 < z) (hK : 0 < K)
    (hne : D + K * pol - z ≠ 0) (hne1 : 1 - K * chi0 ≠ 0) (hne2 : D - z ≠ 0)
    (echi0 : chi0 = pol / (D + K * pol - z)) :
    chi0 / (1 - K * chi0) = pol / (D - z) := by
  subst echi0
  grind

/-- At fixed density of states r, the logarithmic derivative of the Stoner factor with respect to the Stoner parameter is (K/F)·dF/dK = F − 1. -/
theorem stoner_factor_logarithmic_derivative (K r : ℝ) (hK : 0 < K) (hr : 0 < r) (hne : 1 - K * r ≠ 0) :
    K * deriv (fun K ↦ 1 / (1 - K * r)) K * (1 - K * r) = 1 / (1 - K * r) - 1 := by
  have hder : HasDerivAt (fun K ↦ 1 / (1 - K * r)) _ K :=
    (hasDerivAt_const _ 1).fun_div (((hasDerivAt_id' _).mul_const r).const_sub 1) hne
  rw [hder.deriv]
  field_simp
  ring

/-- With the kernel (1 + k)·K and an unchanged Kohn–Sham splitting, the interacting response equals pol/(D − k·K·pol − z). Its pole keeps the weight pol and lies k·K·pol below the Zeeman energy. -/
theorem kernel_error_shifts_larmor_pole (D pol k z K chi0 : ℝ) (hD : 0 < D) (hpol : 0 < pol) (hk : 0 < k) (hz : 0 < z)
    (hK : 0 < K) (hne : D + K * pol - z ≠ 0) (hne1 : 1 - (1 + k) * K * chi0 ≠ 0)
    (hne2 : D - k * K * pol - z ≠ 0) (echi0 : chi0 = pol / (D + K * pol - z)) :
    chi0 / (1 - (1 + k) * K * chi0) = pol / (D - k * K * pol - z) := by
  subst echi0
  grind

end LarmorPoleAndStonerFactorIn
